import Mathlib

/-!
# Field components above alternately charged stripes

Flat, infinitely long stripes of width p/2 lie in the plane z = 0 and are held alternately at potentials +V₀ and −V₀, with period p. The coordinate x runs across the stripes, with +V₀ on 0 < x < p/2. In the charge-free vacuum above, the potential φ obeys Laplace's equation and vanishes far from the surface. With X = 2πx/p the scaled lateral position and Z = 2πz/p the scaled height, the scaled potential u = φ/V₀ is u = (2/π) arctan(sin X / sinh Z). This closed form is taken as given. The theorems compute its partial derivatives, which determine the force on an ion approaching the stripes. The symbol ux stands for ∂u/∂X, uz for ∂u/∂Z, and Dn for their common denominator sin²X + sinh²Z.
-/

open Real

namespace FieldComponentsAboveAlternatelyChargedStripes

/-- For X > 0, Z > 0 and Dn = sin²X + sinh²Z nonzero, the derivative of the scaled potential (2/π) arctan(sin X / sinh Z) with respect to the lateral position X is ux = (2/π) cos X sinh Z / Dn. -/
theorem stripe_potential_lateral_derivative (X Z Dn ux : ℝ) (hX : 0 < X) (hZ : 0 < Z) (hne : Dn ≠ 0)
    (eDn : Dn = (sin X) ^ 2 + (sinh Z) ^ 2) (eux : ux = 2 / π * cos X * sinh Z / Dn) :
    deriv (fun X ↦ 2 / π * arctan (sin X / sinh Z)) X = ux := by
  subst eux eDn
  have hder : HasDerivAt (fun X ↦ 2 / π * arctan (sin X / sinh Z)) _ X :=
    ((hasDerivAt_id' _).sin.div_const (sinh Z)).arctan.const_mul (2 / π)
  rw [hder.deriv]
  field_simp
  ring

/-- For X > 0, Z > 0 and Dn = sin²X + sinh²Z nonzero, the derivative of the scaled potential (2/π) arctan(sin X / sinh Z) with respect to the height Z is uz = −(2/π) sin X cosh Z / Dn. -/
theorem stripe_potential_vertical_derivative (X Z Dn uz : ℝ) (hX : 0 < X) (hZ : 0 < Z) (hne : Dn ≠ 0)
    (eDn : Dn = (sin X) ^ 2 + (sinh Z) ^ 2) (euz : uz = (-2) / π * sin X * cosh Z / Dn) :
    deriv (fun Z ↦ 2 / π * arctan (sin X / sinh Z)) Z = uz := by
  subst euz eDn
  have hder : HasDerivAt (fun Z ↦ 2 / π * arctan (sin X / sinh Z)) _ Z :=
    ((hasDerivAt_const _ (sin X)).fun_div (hasDerivAt_id' _).sinh (by positivity)).arctan.const_mul (2 / π)
  rw [hder.deriv]
  field_simp
  ring

end FieldComponentsAboveAlternatelyChargedStripes
